import Mathlib

/-!
# Water supply and reaction in series at a debonding crack tip

A crack advances steadily along an oxide bond by reacting with water, which arrives by Knudsen diffusion. Wall motion and wall uptake are neglected; currents are per unit front length. At distance x behind the tip, opening times diffusivity is kap·x, so the current toward the tip is kap·x·dρ/dx, with ρ the water number density. The reaction site, at x = xa, has density n₁; a reservoir at x = x₂ has density ns. Between them ρ = n₁ + (ns − n₁)·φ, with φ = ln(x/xa)/Ls and Ls = ln(x₂/xa). The supply is Cs·(ns − n₁), with conductance Cs = kap/Ls. The first-order reaction consumes ks·n₁, with rate coefficient ks. Debonding takes Ns molecules per unit area, so the crack speed is v = ks·n₁/Ns. All variables in the theorems are positive.
-/

open Real

namespace WaterSupplyAndReactionInSeries

/-- For the logarithmic profile φ = ln(x/xa)/Ls, the current per unit density difference, kap·x·dφ/dx, equals kap/Ls at every distance x > 0. -/
theorem log_profile_carries_uniform_current (x xa Ls kap : ℝ) (hx : 0 < x) (hxa : 0 < xa) (hLs : 0 < Ls) (hkap : 0 < kap) :
    kap * x * deriv (fun x ↦ log (x / xa) / Ls) x = kap / Ls := by
  have hder : HasDerivAt (fun x ↦ log (x / xa) / Ls) _ x :=
    (((hasDerivAt_id' _).div_const xa).log (by positivity)).div_const Ls
  rw [hder.deriv]
  field_simp

/-- At the reaction-site density n₁ = ns·Cs/(ks + Cs), the supply Cs·(ns − n₁) equals the consumption ks·n₁. -/
theorem tip_density_balances_supply_and_consumption (ks Cs ns : ℝ) (hks : 0 < ks) (hCs : 0 < Cs) (hns : 0 < ns) :
    Cs * (ns - ns * Cs / (ks + Cs)) = ks * ns * Cs / (ks + Cs) := by
  field_simp
  ring

/-- With n₁ = ns·Cs/(ks + Cs), the reciprocal of the crack speed v = ks·n₁/Ns is the sum of the reciprocals of the reaction-limited speed ks·ns/Ns and the supply-limited speed Cs·ns/Ns. -/
theorem inverse_crack_speed_eq_sum_of_inverse_limit_speeds (ks Cs ns Ns : ℝ) (hks : 0 < ks) (hCs : 0 < Cs) (hns : 0 < ns) (hNs : 0 < Ns) :
    Ns / (ks * ns * Cs / (ks + Cs)) = Ns / (ks * ns) + Ns / (Cs * ns) := by
  field_simp
  ring

end WaterSupplyAndReactionInSeries
